import Mathlib

/-!
# Dissociative oxygen uptake on Ge(100): coverage law and its linear form

Clean Ge(100) is dosed by an O₂ beam. Each adsorbing molecule dissociates onto two adjacent empty sites, one atom per site. Occupied sites are randomly distributed, there is no desorption or other uptake channel, and the flux and initial sticking probability are constant.

Here t is the dosing time, fx the flux (molecules per area and time), sx the initial sticking probability (adsorbed per incident O₂ at zero coverage), mx the areal site density, nx the areal density of adsorbed O atoms, and th = nx/mx the coverage. The model's rate law is d(th)/dt = k·(1 − th)², with rate constant k = 2·sx·fx/mx; ux = k·t is the dimensionless dose. To obtain sx and mx from readings of nx, the quantity t/nx is fitted by a straight line in t, with weights set by its sensitivity to errors in nx.
-/

open Real

namespace DissociativeOxygenUptakeOnGeCoverage

/-- For positive t and k, the coverage th = k·t/(1 + k·t) has time derivative k·(1 − th)². -/
theorem coverage_satisfies_second_order_rate_law (t k th : ℝ) (ht : 0 < t) (hk : 0 < k) (eth : th = k * t / (1 + k * t)) :
    deriv (fun t ↦ k * t / (1 + k * t)) t = k * (1 - th) ^ 2 := by
  subst eth
  have hder : HasDerivAt (fun t ↦ k * t / (1 + k * t)) _ t :=
    ((hasDerivAt_id' _).const_mul k).fun_div (((hasDerivAt_id' _).const_mul k).const_add 1) (by positivity)
  rw [hder.deriv]
  field_simp
  ring

/-- For positive t, sx, fx and mx, and with ux = 2·sx·fx·t/mx, the time divided by the adsorbed density mx·ux/(1 + ux) equals 1/(2·sx·fx) + t/mx. This is a straight line in t with intercept 1/(2·sx·fx) and slope 1/mx. -/
theorem time_over_adsorbed_density_is_linear_in_time (t sx fx mx ux : ℝ) (ht : 0 < t) (hsx : 0 < sx) (hfx : 0 < fx) (hmx : 0 < mx)
    (eux : ux = 2 * sx * fx * t / mx) :
    t / (mx * ux / (1 + ux)) = 1 / (2 * sx * fx) + t / mx := by
  subst eux
  field_simp

/-- At fixed positive time t, the derivative of t/nx with respect to the adsorbed density nx is −t/nx², for positive nx. -/
theorem derivative_of_time_over_density_with_respect_to_density (t nx : ℝ) (ht : 0 < t) (hnx : 0 < nx) :
    deriv (fun nx ↦ t / nx) nx = (-t) / nx ^ 2 := by
  have hder : HasDerivAt (fun nx ↦ t / nx) _ nx :=
    (hasDerivAt_const _ t).fun_div (hasDerivAt_id' _) (by positivity)
  rw [hder.deriv]
  ring

end DissociativeOxygenUptakeOnGeCoverage
